import Mathlib

/-!
# Transmon and resonator: capacitive loading and the second-order level shift

A transmon island (Josephson energy E_J, capacitance Cqs to ground) couples through capacitance Cgs to a lossless resonator mode of capacitance Crs. Put CΣ = Cqs + Cgs, β = Cgs/CΣ and E_C = e²/(2CΣ). The loaded capacitances, reciprocals of the inverse capacitance matrix's diagonal entries, are CΣ − Cgs²/(Crs + Cgs) for the island and Crs + Cgs·Cqs/CΣ for the resonator.

For E_J ≫ E_C and Cgs ≪ Crs, the potential −E_J cos φ is expanded in a single well, with junction phase φ = √ξ·X, ξ = √(2E_C/E_J), and X = b + b† in ladder operators. This gives an oscillator with level spacing 4E_C/ξ, perturbed by −E_C·X⁴/12 and E_C·ξ·X⁶/360. The variable m is the level index, treated as a real number. Oscillator matrix elements and perturbation formulas are taken as given; the theorems verify the algebra.
-/

open Real

namespace TransmonAndResonatorCapacitiveLoadingAnd

/-- For positive capacitances, the loaded island capacitance lies below CΣ by the fraction β·Cgs/(Crs + Cgs). -/
theorem island_capacitance_fractional_decrease (Cqs Cgs Crs : ℝ) (hCqs : 0 < Cqs) (hCgs : 0 < Cgs) (hCrs : 0 < Crs) :
    1 - (Cqs + Cgs - Cgs ^ 2 / (Crs + Cgs)) / (Cqs + Cgs) = Cgs / (Cqs + Cgs) * Cgs / (Crs + Cgs) := by
  field_simp
  ring

/-- For positive capacitances, the loaded resonator capacitance exceeds Crs by the fraction (1 − β)·Cgs/Crs. -/
theorem resonator_capacitance_fractional_increase (Cqs Cgs Crs : ℝ) (hCqs : 0 < Cqs) (hCgs : 0 < Cgs) (hCrs : 0 < Crs) :
    (Crs + Cgs * Cqs / (Cqs + Cgs)) / Crs - 1 = (1 - Cgs / (Cqs + Cgs)) * Cgs / Crs := by
  field_simp
  ring

/-- The three products of X² and X⁴ matrix elements that make up the diagonal element of X⁶ in level m, through the intermediate levels m − 2, m and m + 2, add to 20m³ + 30m² + 40m + 15. -/
theorem sextic_diagonal_element_sum (m : ℝ) :
    m * (m - 1) * (4 * m - 2) + (2 * m + 1) * (6 * m ^ 2 + 6 * m + 3) + (m + 1) * (m + 2) * (4 * m + 6) = 20 * m ^ 3 + 30 * m ^ 2 + 40 * m + 15 := by
  ring

/-- The four terms |⟨k|X⁴|m⟩|²/(m − k) of the second-order perturbation sum, written out for k = m − 4, m − 2, m + 2 and m + 4, add to −(68m³ + 102m² + 118m + 42). -/
theorem quartic_second_order_sum (m : ℝ) :
    m * (m - 1) * (m - 2) * (m - 3) / 4 + (4 * m - 2) ^ 2 * m * (m - 1) / 2 - (4 * m + 6) ^ 2 * (m + 1) * (m + 2) / 2 - (m + 1) * (m + 2) * (m + 3) * (m + 4) / 4 = -(68 * m ^ 3 + 102 * m ^ 2 + 118 * m + 42) := by
  ring

/-- In units of E_C·ξ, the expressions for the first-order shift of level m from the sextic term and its second-order shift from the quartic term add to −(2m³ + 3m² + 3m + 1)/32. -/
theorem sextic_and_quartic_level_shifts_combined (m : ℝ) :
    (20 * m ^ 3 + 30 * m ^ 2 + 40 * m + 15) / 360 - (68 * m ^ 3 + 102 * m ^ 2 + 118 * m + 42) / 576 = (-(2 * m ^ 3 + 3 * m ^ 2 + 3 * m + 1)) / 32 := by
  ring

end TransmonAndResonatorCapacitiveLoadingAnd
